import Mathlib

/-!
# Double layer in an electronegative plasma: first integral, weak-layer profile and threshold identities

A planar, collisionless double layer joins two neutral, field-free plasmas with Boltzmann electrons (temperature Tₑ, in volts), Boltzmann negative ions and cold positive ions, all singly charged. x = −V/Tₑ, with potential V zero upstream; z is position in upstream electron Debye lengths. Upstream, a is the negative-ion/electron density ratio and w the positive-ion kinetic energy over eTₑ; g is the electron/negative-ion temperature ratio. Nn and ni are the total negative and positive densities over the upstream electron density. Poisson's equation, d²x/dz² = rho, integrates to ½(dx/dz)² = S, with S(0) = 0. mm and mq both denote −d(ln Nn)/dx upstream; dl = mm − (g+1)/6. For Bohm-speed entry, Pm is (d²rho/dx²)/(1+a) upstream. k3 is d³rho/dx³ upstream, and prof is the weak-layer profile x(z). X is the total rise of x in the profile theorem, but √(g²−10g+1) in the last theorem.
-/

open Real

namespace DoubleLayerInAnElectronegativePlasma

/-- The derivative with respect to x of S = 2w(1+a)(√(1+x/w) − 1) − [1 − exp(−x) + (a/g)(1 − exp(−gx))] is the normalized net charge density rho = ni − Nn. -/
theorem pseudopotential_derivative_eq_charge_density (x a g w Nn ni rho : ℝ) (hx : 0 < x) (ha : 0 < a) (hg : 0 < g) (hw : 0 < w)
    (eNn : Nn = exp (-x) + a * exp ((-g) * x)) (eni : ni = (1 + a) / √(1 + x / w))
    (erho : rho = ni - Nn) :
    deriv (fun x ↦ 2 * w * (1 + a) * (√(1 + x / w) - 1) - (1 - exp (-x) + a / g * (1 - exp ((-g) * x)))) x = rho := by
  subst erho eni eNn
  have hder : HasDerivAt (fun x ↦ 2 * w * (1 + a) * (√(1 + x / w) - 1) - (1 - exp (-x) + a / g * (1 - exp ((-g) * x)))) _ x :=
    ((((((hasDerivAt_id' _).div_const w).const_add 1).sqrt (by positivity)).sub_const 1).const_mul (2 * w * (1 + a))).fun_sub (((hasDerivAt_id' _).fun_neg.exp.const_sub 1).fun_add ((((hasDerivAt_id' _).const_mul (-g)).exp.const_sub 1).const_mul (a / g)))
  rw [hder.deriv]
  field_simp

/-- Completing the square in Pm = 3mm² − (g+1)mm + g, where mm = (1+ag)/(1+a), gives Pm = 3(mm − (g+1)/6)² − (g² − 10g + 1)/12. -/
theorem charge_density_second_derivative_completed_square (a g mm Pm : ℝ) (ha : 0 < a) (hg : 0 < g) (emm : mm = (1 + a * g) / (1 + a))
    (ePm : Pm = 3 * mm ^ 2 - (g + 1) * mm + g) :
    Pm = 3 * (mm - (g + 1) / 6) ^ 2 - (g ^ 2 - 10 * g + 1) / 12 := by
  subst ePm emm
  ring

/-- For positive k3 and positive total rise X, the profile prof = X/(1 + exp(−X·√(k3/12)·z)) satisfies ½(d prof/dz)² = k3·prof²·(X − prof)²/24 at every z > 0. The right side is the quartic weak-layer form of S. -/
theorem logistic_profile_solves_weak_layer_first_integral (z k3 X prof : ℝ) (hz : 0 < z) (hk3 : 0 < k3) (hX : 0 < X)
    (eprof : prof = X / (1 + exp ((-X) * √(k3 / 12) * z))) :
    (deriv (fun z ↦ X / (1 + exp ((-X) * √(k3 / 12) * z))) z) ^ 2 / 2 = k3 * prof ^ 2 * (X - prof) ^ 2 / 24 := by
  subst eprof
  have hder : HasDerivAt (fun z ↦ X / (1 + exp ((-X) * √(k3 / 12) * z))) _ z :=
    (hasDerivAt_const _ X).fun_div (((hasDerivAt_id' _).const_mul ((-X) * √(k3 / 12))).exp.const_add 1) (by positivity)
  rw [hder.deriv]
  grind

/-- With Pm set to 15dl²/8 and dl positive, the quintic Pm·x³/6 − mq²·dl·x⁴/2 + mq⁴·x⁵/5, which approximates S/(1+a) for Bohm-speed entry near the threshold temperature ratio, factors as mq⁴·x³·(x − 5dl/(4mq²))²/5. It thus has a double zero at x = 5dl/(4mq²). -/
theorem near_threshold_quintic_has_double_zero (x dl mq : ℝ) (hx : 0 < x) (hdl : 0 < dl) (hmq : 0 < mq) :
    15 * dl ^ 2 / 8 * x ^ 3 / 6 - mq ^ 2 * dl * x ^ 4 / 2 + mq ^ 4 * x ^ 5 / 5 = mq ^ 4 * x ^ 3 * (x - 5 * dl / (4 * mq ^ 2)) ^ 2 / 5 := by
  field_simp
  ring

/-- For positive X, here standing for √(g² − 10g + 1), the value dl = √(2/27)·X makes the completed-square form of Pm, 3dl² − X²/12, equal to 15dl²/8. -/
theorem offset_satisfies_double_zero_condition (X : ℝ) (hX : 0 < X) :
    3 * (√(2 / 27) * X) ^ 2 - X ^ 2 / 12 = 15 * (√(2 / 27) * X) ^ 2 / 8 := by
  field_simp
  rw [Real.sq_sqrt (by positivity)]
  ring

end DoubleLayerInAnElectronegativePlasma
